import Mathlib

/-!
# Defect balance and compressive stress in a film grown under ion bombardment

An amorphous silicon carbide film grows under ion bombardment. Its surface layer holds a fixed number M of atoms per unit area, with defects spread evenly. Per unit area and time, the film retains Rr atoms and Jj ions strike it. Each ion creates g defects and causes Nn rearrangements on average; a rearrangement meets a defect with probability equal to the defect fraction, and then removes it. New atoms bring no defects, and buried material keeps its own. The defect fraction of the layer is f0 at time zero and ft at time t; fst is its steady value.

The film is elastically isotropic, bonded to a rigid substrate and free at its top surface. Y is Young's modulus, p Poisson's ratio, w the linear expansion (as a strain) that the defects would give the unbonded film, and sg the in-plane stress, equal in both directions and positive when tensile.
-/

open Real

namespace DefectBalanceAndCompressiveStressIn

/-- A defect fraction that goes exponentially from f0 to fst with time constant M/(Rr + Jj·Nn) satisfies the balance of defect creation, relaxation and burial in the surface layer. -/
theorem exponential_approach_satisfies_defect_balance (t M Rr Jj g Nn f0 fst ft : ℝ) (ht : 0 < t) (hM : 0 < M) (hRr : 0 < Rr) (hJj : 0 < Jj)
    (hg : 0 < g) (hNn : 0 < Nn) (hf0 : 0 < f0) (efst : fst = Jj * g / (Rr + Jj * Nn))
    (eft : ft = fst + (f0 - fst) * exp ((-t) * (Rr + Jj * Nn) / M)) :
    M * deriv (fun t ↦ Jj * g / (Rr + Jj * Nn) + (f0 - Jj * g / (Rr + Jj * Nn)) * exp ((-t) * (Rr + Jj * Nn) / M)) t = Jj * g - (Rr + Jj * Nn) * ft := by
  subst eft efst
  have hder : HasDerivAt (fun t ↦ Jj * g / (Rr + Jj * Nn) + (f0 - Jj * g / (Rr + Jj * Nn)) * exp ((-t) * (Rr + Jj * Nn) / M)) _ t :=
    ((((hasDerivAt_id' _).fun_neg.mul_const (Rr + Jj * Nn)).div_const M).exp.const_mul (f0 - Jj * g / (Rr + Jj * Nn))).const_add (Jj * g / (Rr + Jj * Nn))
  rw [hder.deriv]
  field_simp
  ring

/-- With the in-plane stress −Y·w/(1 − p), the elastic strain cancels the free expansion w, so the total in-plane strain of the film is zero. -/
theorem in_plane_strain_vanishes_for_biaxial_stress (Y p w sg : ℝ) (hY : 0 < Y) (hp : 0 < p) (hw : 0 < w) (hne : 1 - p ≠ 0)
    (esg : sg = (-Y) * w / (1 - p)) :
    w + (sg - p * sg) / Y = 0 := by
  subst esg
  field_simp
  ring

end DefectBalanceAndCompressiveStressIn
